import Mathlib

/-!
# Kinetic inductance and permeability of a split-ring lattice

A lattice of nonmagnetic metal split rings, small compared with the wavelength, is driven by a magnetic field along the ring axes. The metal is a Drude metal with electron density ne, electron charge −ec and electron mass ms. The wire of a ring has path length ll and cross-section ar, and carries a uniform conduction current of electrons with drift speed vv; displacement current in the metal is neglected. ez is the vacuum permittivity. The squared plasma frequency is ωp² = ne ec²/(ez ms), and the kinetic inductance is ll/(ez ωp² ar).

At angular frequency ω, with time factor e^(−iωt), the relative permeability along the axes is μ = 1 − fs ω²/(ω² − xz + i gs ω). Here x = ω², xz is the square of the resonance angular frequency, fs is the dimensionless resonance strength and gs is the damping rate of the resonance.
-/

open Real

namespace KineticInductanceAndPermeabilityOfA

/-- Half the kinetic inductance times the squared current equals the total kinetic energy of the drifting electrons in the wire. -/
theorem kinetic_inductance_energy_eq_electron_kinetic_energy (ne ec ms vv ar ll ez : ℝ) (hne : 0 < ne) (hec : 0 < ec) (hms : 0 < ms) (hvv : 0 < vv)
    (har : 0 < ar) (hll : 0 < ll) (hez : 0 < ez) :
    ll / (ez * (ne * ec ^ 2 / (ez * ms)) * ar) * (ne * ec * vv * ar) ^ 2 / 2 = ne * ar * ll * ms * vv ^ 2 / 2 := by
  field_simp

/-- The numerator of Re μ over the denominator (x − xz)² + gs² x equals x times the expression (1 − fs) x + xz²/x − (2 − fs) xz + gs². -/
theorem re_permeability_numerator_factorization (fs x xz gs : ℝ) (hfs : 0 < fs) (hx : 0 < x) (hxz : 0 < xz) (hgs : 0 < gs) :
    (x - xz) ^ 2 + gs ^ 2 * x - fs * x * (x - xz) = x * ((1 - fs) * x + xz ^ 2 / x - (2 - fs) * xz + gs ^ 2) := by
  field_simp
  ring

end KineticInductanceAndPermeabilityOfA
